import Mathlib

/-!
# Two derivatives in the theory of quantum oscillations: the orbital-moment phase and the oscillating magnetisation

Independent electrons follow closed cyclotron orbits in a uniform magnetic field B.

The first theorem concerns the upper band of a massive two-dimensional Dirac cone, in the block τ = +1. There y is the band energy ε and d is the constant mass parameter Δ, so d/y = cos θ, with θ the eigenvector's mixing angle. The orbital-moment (Roth) phase is taken as −π ε d(cos θ)/dε.

The second theorem concerns a bulk crystal at fixed chemical potential, with magnetisation M = −∂Ω/∂B. Harmonic p of the grand potential Ω contains the factor cos(2πpF/B + constant), where F is the oscillation frequency; at leading order only this factor is differentiated. There x is B, y is pF, and d is the field-independent phase offset, which matters only modulo 2π.

All variables are assumed positive.
-/

open Real

namespace TwoDerivativesInTheTheoryOf

/-- For a constant mass parameter Δ > 0 and energy ε > 0, the expression −π ε d(Δ/ε)/dε for the orbital-moment phase equals πΔ/ε. -/
theorem roth_phase_derivative_eq_pi_mass_div_energy (d y : ℝ) (hd : 0 < d) (hy : 0 < y) :
    (-π) * y * deriv (fun y ↦ d / y) y = π * d / y := by
  have hder : HasDerivAt (fun y ↦ d / y) _ y :=
    (hasDerivAt_const _ d).fun_div (hasDerivAt_id' _) (by positivity)
  rw [hder.deriv]
  field_simp
  ring

/-- Minus the derivative with respect to the field B of the oscillating factor cos(2πpF/B + d), at fixed pF and phase offset d, equals −(2πpF/B²) sin(2πpF/B + d). -/
theorem neg_field_derivative_of_oscillating_factor (x d y : ℝ) (hx : 0 < x) (hd : 0 < d) (hy : 0 < y) :
    -deriv (fun x ↦ cos (2 * π * y / x + d)) x = (-2) * π * y / x ^ 2 * sin (2 * π * y / x + d) := by
  have hder : HasDerivAt (fun x ↦ cos (2 * π * y / x + d)) _ x :=
    (((hasDerivAt_const _ (2 * π * y)).fun_div (hasDerivAt_id' _) (by positivity)).add_const d).cos
  rw [hder.deriv]
  ring

end TwoDerivativesInTheTheoryOf
